import Mathlib

/-!
# Liquidus temperature gradient and supercooling ahead of a solidification front

A planar solidification front moves at constant speed v into a liquid containing solute. The solid forms with k times the solute fraction of the liquid at the front, where k is the partition coefficient. At distance z from the front into the liquid, the steady solute profile is c0·(1 + (1 − k)/k·exp(−v·z/D)), with c0 the atomic fraction of solute far from the front and D the solute diffusion coefficient in the liquid. The liquidus temperature is Tm − s·c at solute fraction c, with Tm the melting temperature of the pure solvent and s the magnitude of the liquidus slope. The actual temperature is Ti + G·kap/v·(1 − exp(−v·z/kap)), with Ti the temperature at the front, G its gradient with respect to z there on the liquid side, and kap the thermal diffusivity of the liquid. Gc stands for s·c0·(1 − k)·v/(k·D).
-/

open Real

namespace LiquidusTemperatureGradientAndSupercoolingAhead

/-- For the steady solute profile, the derivative of the liquidus temperature with respect to the distance from the front, taken at the front, is Gc = s·c0·(1 − k)·v/(k·D). -/
theorem liquidus_temperature_gradient_at_front (v D c0 s Tm k Gc : ℝ) (hv : 0 < v) (hD : 0 < D) (hc0 : 0 < c0) (hs : 0 < s)
    (hTm : 0 < Tm) (hk : 0 < k) (eGc : Gc = s * c0 * (1 - k) * v / (k * D)) :
    deriv (fun z ↦ Tm - s * (c0 * (1 + (1 - k) / k * exp ((-v) * z / D)))) 0 = Gc := by
  subst eGc
  have hder : HasDerivAt (fun z ↦ Tm - s * (c0 * (1 + (1 - k) / k * exp ((-v) * z / D)))) _ 0 :=
    (((((((hasDerivAt_id' _).const_mul (-v)).div_const D).exp.const_mul ((1 - k) / k)).const_add 1).const_mul c0).const_mul s).const_sub Tm
  rw [hder.deriv]
  simp
  ring

/-- The local supercooling, liquidus temperature minus actual temperature, has the derivative Gc·exp(−v·z/D) − G·exp(−v·z/kap) with respect to z at every distance z > 0 from the front. -/
theorem supercooling_gradient_ahead_of_front (z v D kap c0 s G Tm Ti k Gc : ℝ) (hz : 0 < z) (hv : 0 < v) (hD : 0 < D) (hkap : 0 < kap)
    (hc0 : 0 < c0) (hs : 0 < s) (hG : 0 < G) (hTm : 0 < Tm) (hTi : 0 < Ti) (hk : 0 < k)
    (eGc : Gc = s * c0 * (1 - k) * v / (k * D)) :
    deriv (fun z ↦ Tm - s * (c0 * (1 + (1 - k) / k * exp ((-v) * z / D))) - (Ti + G * kap / v * (1 - exp ((-v) * z / kap)))) z = Gc * exp ((-v) * z / D) - G * exp ((-v) * z / kap) := by
  subst eGc
  have hder : HasDerivAt (fun z ↦ Tm - s * (c0 * (1 + (1 - k) / k * exp ((-v) * z / D))) - (Ti + G * kap / v * (1 - exp ((-v) * z / kap)))) _ z :=
    ((((((((hasDerivAt_id' _).const_mul (-v)).div_const D).exp.const_mul ((1 - k) / k)).const_add 1).const_mul c0).const_mul s).const_sub Tm).fun_sub ((((((hasDerivAt_id' _).const_mul (-v)).div_const kap).exp.const_sub 1).const_mul (G * kap / v)).const_add Ti)
  rw [hder.deriv]
  field_simp

/-- The derivative of the factor (1 − k)/k with respect to the partition coefficient k is −1/k². -/
theorem deriv_partition_factor (k : ℝ) (hk : 0 < k) :
    deriv (fun k ↦ (1 - k) / k) k = (-1) / k ^ 2 := by
  have hder : HasDerivAt (fun k ↦ (1 - k) / k) _ k :=
    ((hasDerivAt_id' _).const_sub 1).fun_div (hasDerivAt_id' _) (by positivity)
  rw [hder.deriv]
  ring

end LiquidusTemperatureGradientAndSupercoolingAhead
